import Mathlib

/-!
# Electron profile and current gain of an npn transistor

An npn transistor operates in steady state with zero collector–base voltage. Its one-dimensional neutral base is uniformly doped and field-free. Injection is low, electrons diffuse and recombine with constant diffusion constant and lifetime, and the depletion regions neither generate nor recombine carriers. The base has width w and electron diffusion length l, and x is the distance from its emitter edge. The excess electron density divided by its value at that edge is sinh((w − x)/l)/sinh(w/l), called the normalized profile here. For the gain, y is the base width divided by the diffusion length, g is the electron current entering the base at the emitter divided by the hole current injected into the emitter, and als is the collector current divided by the emitter current. The emitter efficiency g/(1 + g) times the base transport factor 1/cosh y gives als.
-/

open Real

namespace ElectronProfileAndCurrentGainOf

/-- The normalized profile of the excess electrons equals 1 at the emitter edge of the base. -/
theorem normalized_profile_at_emitter_edge (w l : ℝ) (hw : 0 < w) (hl : 0 < l) :
    sinh ((w - 0) / l) / sinh (w / l) = 1 := by
  field_simp
  ring

/-- The normalized profile of the excess electrons vanishes at the collector edge of the base. -/
theorem normalized_profile_at_collector_edge (w l : ℝ) (hw : 0 < w) (hl : 0 < l) :
    sinh ((w - w) / l) / sinh (w / l) = 0 := by
  norm_num

/-- At the emitter edge, the negative derivative of the normalized profile with respect to x is cosh(w/l)/(l sinh(w/l)). -/
theorem neg_slope_of_normalized_profile_at_emitter_edge (w l : ℝ) (hw : 0 < w) (hl : 0 < l) :
    -deriv (fun x ↦ sinh ((w - x) / l) / sinh (w / l)) 0 = cosh (w / l) / (l * sinh (w / l)) := by
  have hder : HasDerivAt (fun x ↦ sinh ((w - x) / l) / sinh (w / l)) _ 0 :=
    (((hasDerivAt_id' _).const_sub w).div_const l).sinh.div_const (sinh (w / l))
  rw [hder.deriv]
  ring

/-- The reciprocal current gain (1 − als)/als is the sum of a base recombination term, cosh y − 1, and a term for hole injection into the emitter, cosh y/g. -/
theorem reciprocal_gain_eq_recombination_add_hole_injection (y g als : ℝ) (hy : 0 < y) (hg : 0 < g) (eals : als = g / ((1 + g) * cosh y)) :
    (1 - als) / als = cosh y - 1 + cosh y / g := by
  subst eals
  field_simp
  ring

end ElectronProfileAndCurrentGainOf
